import Mathlib

/-!
# Volume per In–N pair in zincblende and ideal wurtzite InN

Indium nitride is considered in two crystal forms, cubic zincblende and ideal hexagonal wurtzite. Both are built from regular tetrahedra with the same In–N bond length dd, which is positive and taken without strain. The cubic cell has the edge 4·dd/√3 and holds four In–N pairs. The hexagonal cell has the basal edge a = dd·√(8/3), the height c = 8·dd/3 and the volume (√3/2)·a²·c, and it holds two In–N pairs. These cell dimensions and pair counts are premises. The theorems evaluate the cell volume divided by the number of pairs for each form.
-/

open Real

namespace VolumePerInNPairIn

/-- The volume of the cubic cell with edge 4·dd/√3, divided by its four In–N pairs, equals 16·dd³/(3√3). -/
theorem zincblende_volume_per_pair (dd : ℝ) (hdd : 0 < dd) :
    (4 * dd / √3) ^ 3 / 4 = 16 * dd ^ 3 / (3 * √3) := by
  field_simp
  rw [Real.sq_sqrt (by positivity)]
  ring

/-- The volume of the hexagonal cell with a = dd·√(8/3) and c = 8·dd/3, divided by its two In–N pairs, equals 16·dd³/(3√3). -/
theorem ideal_wurtzite_volume_per_pair (dd : ℝ) (hdd : 0 < dd) :
    √3 / 2 * (dd * √(8 / 3)) ^ 2 * (8 * dd / 3) / 2 = 16 * dd ^ 3 / (3 * √3) := by
  grind

end VolumePerInNPairIn
